import Mathlib

/-!
# Precursor diffusion and saturating wall reaction in cobalt deposition in a via

Cobalt is grown by chemical vapour deposition in a cylindrical via of diameter ds and depth Ls. The precursor diffuses steadily and isothermally with constant coefficient Ds, without gas flow or reaction on the floor; the diameter stays fixed. Its concentration is uniform over each cross-section and equals Cs at the mouth; y is the local concentration divided by Cs. The wall consumes molecules at the flux Rs·r(y), where Rs is the flux at the mouth wall, r(y) = (1 + k)y/(1 + ky), and k is Cs divided by the half-saturation concentration. Film thickness is proportional to this flux. The molecule balance reads y″ = Φ·r(y), with Φ a dimensionless coefficient and primes denoting derivatives with respect to the fractional depth (depth divided by Ls). In the theorems, ds, Ls, Ds, Cs, Rs, k and y are positive, and log is the natural logarithm.
-/

open Real

namespace PrecursorDiffusionAndSaturatingWallReaction

/-- The coefficient Φ of the dimensionless molecule balance, π·ds·Rs·Ls² divided by (π·ds²/4)·Ds·Cs, equals 4·Rs·Ls²/(ds·Ds·Cs). -/
theorem balance_coefficient_simplifies (ds Ls Ds Cs Rs : ℝ) (hds : 0 < ds) (hLs : 0 < Ls) (hDs : 0 < Ds) (hCs : 0 < Cs)
    (hRs : 0 < Rs) :
    π * ds * Rs * Ls ^ 2 / (π * ds ^ 2 / 4 * Ds * Cs) = 4 * Rs * Ls ^ 2 / (ds * Ds * Cs) := by
  field_simp

/-- The derivative of the relative wall flux r(y) with respect to the relative concentration y is (1 + k)/(1 + ky)². -/
theorem deriv_relative_wall_flux (k y : ℝ) (hk : 0 < k) (hy : 0 < y) :
    deriv (fun y ↦ (1 + k) * y / (1 + k * y)) y = (1 + k) / (1 + k * y) ^ 2 := by
  have hder : HasDerivAt (fun y ↦ (1 + k) * y / (1 + k * y)) _ y :=
    ((hasDerivAt_id' _).const_mul (1 + k)).fun_div (((hasDerivAt_id' _).const_mul k).const_add 1) (by positivity)
  rw [hder.deriv]
  ring

/-- The product of the cross-section π·ds²/4, the diffusive flux scale Ds·Cs/Ls and Φ = 4·Rs·Ls²/(ds·Ds·Cs) equals the wall area π·ds·Ls times the flux Rs at the mouth wall. -/
theorem inflow_prefactor_eq_wall_area_mul_mouth_flux (ds Ls Ds Cs Rs : ℝ) (hds : 0 < ds) (hLs : 0 < Ls) (hDs : 0 < Ds) (hCs : 0 < Cs)
    (hRs : 0 < Rs) :
    π * ds ^ 2 / 4 * (Ds * Cs / Ls) * 4 * Rs * Ls ^ 2 / (ds * Ds * Cs) = π * ds * Ls * Rs := by
  field_simp

/-- The relative wall flux r(y) minus the relative concentration y equals ky(1 − y)/(1 + ky). -/
theorem relative_wall_flux_sub_concentration (k y : ℝ) (hk : 0 < k) (hy : 0 < y) :
    (1 + k) * y / (1 + k * y) - y = k * y * (1 - y) / (1 + k * y) := by
  field_simp
  ring

/-- The derivative of ((1 + k)/k)·(y − log(1 + ky)/k) with respect to y is the relative wall flux r(y). -/
theorem antiderivative_of_relative_wall_flux (k y : ℝ) (hk : 0 < k) (hy : 0 < y) :
    deriv (fun y ↦ (1 + k) / k * (y - log (1 + k * y) / k)) y = (1 + k) * y / (1 + k * y) := by
  have hder : HasDerivAt (fun y ↦ (1 + k) / k * (y - log (1 + k * y) / k)) _ y :=
    ((hasDerivAt_id' _).fun_sub (((((hasDerivAt_id' _).const_mul k).const_add 1).log (by positivity)).div_const k)).const_mul ((1 + k) / k)
  rw [hder.deriv]
  field_simp
  ring

end PrecursorDiffusionAndSaturatingWallReaction
